import Mathlib

/-!
# Potential of a resistive line strapped to ground

A line with constant resistance r per length carries steady current to ground through point straps a distance L apart. Potentials are measured from ground, x is the distance from the left strap, and current in the line counts as positive toward larger x. For a single injector, s is its distance from the left strap and j the current it supplies. For uniform injection, j is the current entering per length, and the potential between grounded straps is r·j·x·(L − x)/2. For discrete injection, equal injectors sit at the nodes k = 0, …, M, which divide the span into M equal intervals of length a. Each supplies the current j·a, and the node potential is r·j·a²·k(M − k)/2. Z is the resistance of each strap to ground in a periodic row; elsewhere the straps have no resistance.
-/

open Real

namespace PotentialOfAResistiveLineStrapped

/-- If the current j of a single injector at s splits into j(L − s)/L to the left strap and j·s/L to the right strap, the voltage between injector and ground is the same along both branches. -/
theorem single_injector_branch_voltages_agree (s L r j : ℝ) (hs : 0 < s) (hL : 0 < L) (hr : 0 < r) (hj : 0 < j) :
    r * s * (j * (L - s) / L) = r * (L - s) * (j * s / L) := by
  ring

/-- For the potential r·j·x·(L − x)/2 of uniform injection, the line current given by Ohm's law, −(dV/dx)/r, equals j(x − L/2). -/
theorem line_current_from_potential_gradient (x L r j : ℝ) (hx : 0 < x) (hL : 0 < L) (hr : 0 < r) (hj : 0 < j) :
    (-deriv (fun x ↦ r * j * x * (L - x) / 2) x) / r = j * (x - L / 2) := by
  have hder : HasDerivAt (fun x ↦ r * j * x * (L - x) / 2) _ x :=
    (((hasDerivAt_id' _).const_mul (r * j)).fun_mul ((hasDerivAt_id' _).const_sub L)).div_const 2
  rw [hder.deriv]
  field_simp
  ring

/-- Under uniform injection between grounded straps, the potential at midspan, x = L/2, is r·j·L²/8. -/
theorem midspan_potential_uniform_injection (L r j : ℝ) (hL : 0 < L) (hr : 0 < r) (hj : 0 < j) :
    r * j * (L / 2) * (L - L / 2) / 2 = r * j * L ^ 2 / 8 := by
  ring

/-- In units of r·j·a², the node potential k(M − k)/2 equals (M² − 1)/8 at k = (M − 1)/2, which for odd M is one of the two nodes nearest midspan. -/
theorem node_potential_nearest_midspan_odd_intervals (M : ℝ) (hM : 0 < M) :
    (M - 1) / 2 * (M - (M - 1) / 2) / 2 = (M ^ 2 - 1) / 8 := by
  ring

/-- With straps of resistance Z, the midspan potential r·j·L²/8 + Z·j·L at strap pitch L is 4(r·L + 8Z)/(r·L + 16Z) times its value at pitch L/2. -/
theorem midspan_potential_ratio_on_halving_strap_pitch (L r j Z : ℝ) (hL : 0 < L) (hr : 0 < r) (hj : 0 < j) (hZ : 0 < Z) :
    (r * j * L ^ 2 / 8 + Z * j * L) / (r * j * (L / 2) ^ 2 / 8 + Z * j * L / 2) = 4 * (r * L + 8 * Z) / (r * L + 16 * Z) := by
  field_simp
  ring

end PotentialOfAResistiveLineStrapped
